import Mathlib

/-!
# The Thompson spectrum of sputtered atoms: steps of the derivation

Atoms of mass M are sputtered from a solid by a stationary, isotropic cascade of classical hard-sphere collisions. Inside, their kinetic energy is eps, and their flux per unit energy, counting all directions, is A/eps² up to the largest recoil energy, with A constant. They cross a collision-free planar barrier of height U, which conserves tangential momentum, and leave with kinetic energy En = eps − U. The symbol mu is the cosine of the outside emission angle to the surface normal. The emitted current per unit energy is proportional to the Thompson spectrum f = 2·U·En/(En + U)³ up to a cutoff Eₘ, and x = Eₘ/U is the reduced cutoff. The theorems are algebra and calculus steps concerning this spectrum and its mean energy. All variables are positive.
-/

open Real

namespace TheThompsonSpectrumOfSputteredAtoms

/-- With the cosine of the inside angle to the normal given by cos θ′ = √((En·mu² + U)/(En + U)), the product of cos θ′ and its derivative with respect to mu at fixed En equals En·mu/(En + U). -/
theorem refraction_jacobian_of_direction_cosine (U En mu : ℝ) (hU : 0 < U) (hEn : 0 < En) (hmu : 0 < mu) :
    √((En * mu ^ 2 + U) / (En + U)) * deriv (fun mu ↦ √((En * mu ^ 2 + U) / (En + U))) mu = En * mu / (En + U) := by
  have hder : HasDerivAt (fun mu ↦ √((En * mu ^ 2 + U) / (En + U))) _ mu :=
    (((((hasDerivAt_id' _).fun_pow 2).const_mul En).add_const U).div_const (En + U)).sqrt (by positivity)
  rw [hder.deriv]
  field_simp
  ring

/-- The derivative of the Thompson spectrum with respect to the emission energy En is 2U(U − 2En)/(En + U)⁴. -/
theorem thompson_spectrum_derivative (U En : ℝ) (hU : 0 < U) (hEn : 0 < En) :
    deriv (fun En ↦ 2 * U * En / (En + U) ^ 3) En = 2 * U * (U - 2 * En) / (En + U) ^ 4 := by
  have hder : HasDerivAt (fun En ↦ 2 * U * En / (En + U) ^ 3) _ En :=
    ((hasDerivAt_id' _).const_mul (2 * U)).fun_div (((hasDerivAt_id' _).add_const U).fun_pow 3) (by positivity)
  rw [hder.deriv]
  field_simp
  ring

/-- The three terms −3/2 + 2/(1 + x) − 1/(2(1 + x)²), which accompany ln(1 + x) in the first energy moment of the cut-off spectrum, add up to −(3x² + 2x)/(2(1 + x)²). -/
theorem first_moment_nonlogarithmic_terms_combined (x : ℝ) (hx : 0 < x) :
    (-3) / 2 + 2 / (1 + x) - 1 / (2 * (1 + x) ^ 2) = (-(3 * x ^ 2 + 2 * x)) / (2 * (1 + x) ^ 2) := by
  field_simp
  ring

/-- For momentum p = √(2M·eps) and the isotropic phase-space density g = A/(8πM·eps³), the internal flux (p/M)·4πp²·(dp/d eps)·g equals A/eps². -/
theorem inverse_cube_phase_space_density_gives_inverse_square_flux (eps A M : ℝ) (heps : 0 < eps) (hA : 0 < A) (hM : 0 < M) :
    √(2 * M * eps) / M * 4 * π * (2 * M * eps) * deriv (fun eps ↦ √(2 * M * eps)) eps * A / (8 * π * M * eps ^ 3) = A / eps ^ 2 := by
  have hder : HasDerivAt (fun eps ↦ √(2 * M * eps)) _ eps :=
    ((hasDerivAt_id' _).const_mul (2 * M)).sqrt (by positivity)
  rw [hder.deriv]
  field_simp
  ring

/-- In the variable s = En/(En + U), the expression 2s·ds/dEn equals the Thompson spectrum. -/
theorem thompson_spectrum_eq_two_s_mul_deriv_s (U En : ℝ) (hU : 0 < U) (hEn : 0 < En) :
    2 * (En / (En + U)) * deriv (fun En ↦ En / (En + U)) En = 2 * U * En / (En + U) ^ 3 := by
  have hder : HasDerivAt (fun En ↦ En / (En + U)) _ En :=
    (hasDerivAt_id' _).fun_div ((hasDerivAt_id' _).add_const U) (by positivity)
  rw [hder.deriv]
  field_simp
  ring

/-- With s = En/(En + U), the Thompson spectrum equals 2s(1 − s)²/U. -/
theorem thompson_spectrum_as_cubic_in_s (U En : ℝ) (hU : 0 < U) (hEn : 0 < En) :
    2 * (En / (En + U)) * (1 - En / (En + U)) ^ 2 / U = 2 * U * En / (En + U) ^ 3 := by
  field_simp
  ring

/-- The function √En/(En + U)³, which gives the number of emitted atoms per unit volume and energy up to a constant factor, has the derivative (U − 5En)/(2√En·(En + U)⁴) with respect to En. -/
theorem emitted_number_density_derivative (U En : ℝ) (hU : 0 < U) (hEn : 0 < En) :
    deriv (fun En ↦ √En / (En + U) ^ 3) En = (U - 5 * En) / (2 * √En * (En + U) ^ 4) := by
  have hder : HasDerivAt (fun En ↦ √En / (En + U) ^ 3) _ En :=
    ((hasDerivAt_id' _).sqrt (by positivity)).fun_div (((hasDerivAt_id' _).add_const U).fun_pow 3) (by positivity)
  rw [hder.deriv]
  field_simp
  rw [Real.sq_sqrt (by positivity)]
  ring

end TheThompsonSpectrumOfSputteredAtoms
